import Mathlib

/-!
# Pekar polaron: two algebraic steps in bounding and splitting the energy

An electron in a parabolic band couples to the static classical polarisation of a dielectric continuum. In scaled units, minimising over the polarisation leaves the Pekar energy ℰ[ψ] = ½∫|∇ψ|² − ½D, where D is the Coulomb integral of the density |ψ|² with itself. Here m = ∫|ψ|² is the norm, and k = (∫|∇ψ|²)^(1/2), so the kinetic energy is k²/2.

Two results are taken as given. The Sobolev, Hardy–Littlewood–Sobolev and Hölder inequalities yield ℰ[ψ] ≥ k²/2 − (C/2)m^(3/2)k, with C/2 = 8/(3√3π). Scaling yields E(m) = m³E(1) for the infimum E(m) of the energy at norm m. When a unit norm is divided between two non-interacting parts, mu is the norm of one and 1 − mu that of the other, so their infima sum to (mu³ + (1 − mu)³)E(1).
-/

open Real

namespace PekarPolaronTwoAlgebraicStepsIn

/-- For positive norm m and gradient norm k, the expression k²/2 − (C/2)m^(3/2)k that bounds the Pekar energy from below equals ½(k − (C/2)m^(3/2))² − 32m³/(27π²), where C/2 = 8/(3√3π). -/
theorem energy_lower_bound_completed_square (m k : ℝ) (hm : 0 < m) (hk : 0 < k) :
    k ^ 2 / 2 - 8 / (3 * √3 * π) * (√m) ^ 3 * k = (k - 8 / (3 * √3 * π) * (√m) ^ 3) ^ 2 / 2 - 32 * m ^ 3 / (27 * π ^ 2) := by
  grind

/-- When a unit norm is split into mu > 0 and 1 − mu, the cubes of the two parts sum to 1 − 3·mu·(1 − mu). -/
theorem sum_of_cubes_of_split_norm (mu : ℝ) (hmu : 0 < mu) :
    mu ^ 3 + (1 - mu) ^ 3 = 1 - 3 * mu * (1 - mu) := by
  ring

end PekarPolaronTwoAlgebraicStepsIn
